import Mathlib

/-!
# Screened s levels of the Hulthén potential in a free-electron gas

In atomic units, an electron moves in the Hulthén potential V(r) = −Zs·ds/(exp(ds·r) − 1) = −(Zs/r)·f(x). Here Zs is the nuclear charge, ds the screening parameter, r the distance from the nucleus, x = ds·r and f(x) = x/(exp(x) − 1). The screening comes from a zero-temperature free-electron gas with Fermi energy mu, Fermi wave number √(2·mu) and density ρ = (√(2·mu))³/(3π²).

The following relations are premises. Local linear response with a screening cloud of Zs electrons gives ds ∝ ρ^(1/6), so changing the density to ρ′, with t = ln(ρ′/ρ), multiplies ds by exp(t/6). An s level with decay constant κ has energy −κ²/2 and is bound for κ > 0. Regularity at the nucleus requires n(n + 2κ/ds) = 2·Zs/ds, where n is the principal quantum number.
-/

open Real

namespace ScreenedSLevelsOfTheHulth

/-- The derivative of the free-electron density with respect to the Fermi energy mu, which is the density of states, equals the Fermi wave number √(2·mu) divided by π². -/
theorem free_electron_density_of_states (mu : ℝ) (hmu : 0 < mu) :
    deriv (fun mu ↦ (√(2 * mu)) ^ 3 / (3 * π ^ 2)) mu = √(2 * mu) / π ^ 2 := by
  have hder : HasDerivAt (fun mu ↦ (√(2 * mu)) ^ 3 / (3 * π ^ 2)) _ mu :=
    ((((hasDerivAt_id' _).const_mul 2).sqrt (by positivity)).fun_pow 3).div_const (3 * π ^ 2)
  rw [hder.deriv]
  field_simp
  ring

/-- The value κ = Zs/n − n·ds/2 satisfies the s-level regularity condition n(n + 2κ/ds) = 2·Zs/ds. -/
theorem decay_constant_satisfies_regularity_condition (Zs ds n : ℝ) (hZs : 0 < Zs) (hds : 0 < ds) (hn : 0 < n) :
    n * (n + 2 * (Zs / n - n * ds / 2) / ds) = 2 * Zs / ds := by
  field_simp
  ring

/-- The s-level energy −(Zs/n − n·ds/2)²/2 is exactly the sum of the Coulomb energy −Zs²/(2n²), the linear screening shift Zs·ds/2 and the quadratic term −3n²·ds²/24. -/
theorem s_level_energy_eq_coulomb_plus_screening_terms (Zs ds n : ℝ) (hZs : 0 < Zs) (hds : 0 < ds) (hn : 0 < n) :
    (-(Zs / n - n * ds / 2) ^ 2) / 2 = (-Zs ^ 2) / (2 * n ^ 2) + Zs * ds / 2 - ds ^ 2 * 3 * n ^ 2 / 24 := by
  field_simp
  ring

/-- For x > 0, the screening function f(x) = x/(exp(x) − 1) has derivative −exp(x)·(exp(−x) − (1 − x))/(exp(x) − 1)² with respect to x. -/
theorem screening_function_derivative (x : ℝ) (hx : 0 < x) (hne : exp x - 1 ≠ 0) (hne1 : (exp x - 1) ^ 2 ≠ 0) :
    deriv (fun x ↦ x / (exp x - 1)) x = (-exp x) * (exp (-x) - (1 - x)) / (exp x - 1) ^ 2 := by
  have hder : HasDerivAt (fun x ↦ x / (exp x - 1)) _ x :=
    (hasDerivAt_id' _).fun_div ((hasDerivAt_id' _).exp.sub_const 1) hne
  rw [hder.deriv]
  simp only [Real.exp_add, Real.exp_sub, Real.exp_neg]
  field_simp
  ring

/-- For nuclear charge 1, the derivative of the 1s energy expression −(1 − ds·exp(t/6)/2)²/2 with respect to the logarithmic density change t, at t = 0, is κ·ds/12, where κ = 1 − ds/2. -/
theorem proton_1s_energy_derivative_in_log_density (ds : ℝ) (hds : 0 < ds) :
    deriv (fun t ↦ (-(1 - ds * exp (t / 6) / 2) ^ 2) / 2) 0 = (1 - ds / 2) * ds / 12 := by
  have hder : HasDerivAt (fun t ↦ (-(1 - ds * exp (t / 6) / 2) ^ 2) / 2) _ 0 :=
    ((((((hasDerivAt_id' _).div_const 6).exp.const_mul ds).div_const 2).const_sub 1).fun_pow 2).fun_neg.div_const 2
  rw [hder.deriv]
  simp
  ring

end ScreenedSLevelsOfTheHulth
